import Mathlib

/-!
# Retention of a proton pattern in a resist with bound sulfonate anions

In a model resist, exposure leaves immobile, unbalanced sulfonate anions of density h₀(1 + m·cos qx) and, initially, an equal proton density. The protons are free and conserved, and diffuse and drift as an ideal dilute solution in the mean electrostatic potential. All other charges are immobile. To first order in m, the proton density is h = h₀(1 + mR·cos qx), defining the retention R.

Here qs is the wavenumber q = 2π/pitch, Ls the Debye length √(εk_BT/(e²h₀)) (permittivity ε, temperature T, elementary charge e), Ds the proton diffusion coefficient, ts the bake time, Rt the retention at ts, Rf its equilibrium value, and ss = qs²Ls².

At equilibrium, ln(h/h₀) = mu₁ + m²u₂ + m³u₃ + …, with u₁ = Rf·cos qx and u₂ = −(Rf²/4)(1 + cos(2qx)/(1+4ss)). The equation for u₃ has the source −u₁u₂ − u₁³/6.
-/

open Real

namespace RetentionOfAProtonPatternIn

/-- For positive qs, Ls, Ds and ts, the retention Rt = Rf + (1 − Rf)·exp(−Ds(qs² + 1/Ls²)ts), with Rf = 1/(1 + qs²Ls²), has the time derivative −Ds·qs²·Rt + Ds(1 − Rt)/Ls². This is the sum of a diffusive loss and an electrostatic restoring term. -/
theorem retention_solves_rate_equation (qs Ls Ds ts Rf Rt : ℝ) (hqs : 0 < qs) (hLs : 0 < Ls) (hDs : 0 < Ds) (hts : 0 < ts)
    (eRf : Rf = 1 / (1 + qs ^ 2 * Ls ^ 2))
    (eRt : Rt = Rf + (1 - Rf) * exp ((-Ds) * (qs ^ 2 + 1 / Ls ^ 2) * ts)) :
    deriv (fun ts ↦ 1 / (1 + qs ^ 2 * Ls ^ 2) + (1 - 1 / (1 + qs ^ 2 * Ls ^ 2)) * exp ((-Ds) * (qs ^ 2 + 1 / Ls ^ 2) * ts)) ts = (-Ds) * qs ^ 2 * Rt + Ds * (1 - Rt) / Ls ^ 2 := by
  subst eRt eRf
  have hder : HasDerivAt (fun ts ↦ 1 / (1 + qs ^ 2 * Ls ^ 2) + (1 - 1 / (1 + qs ^ 2 * Ls ^ 2)) * exp ((-Ds) * (qs ^ 2 + 1 / Ls ^ 2) * ts)) _ ts :=
    (((hasDerivAt_id' _).const_mul ((-Ds) * (qs ^ 2 + 1 / Ls ^ 2))).exp.const_mul (1 - 1 / (1 + qs ^ 2 * Ls ^ 2))).const_add (1 / (1 + qs ^ 2 * Ls ^ 2))
  rw [hder.deriv]
  field_simp
  ring

/-- The retention Rf + (1 − Rf)·exp(−Ds(qs² + 1/Ls²)ts), with Rf = 1/(1 + qs²Ls²), equals 1 at the start of the bake, ts = 0. -/
theorem retention_initially_one (qs Ls Ds : ℝ) (hqs : 0 < qs) (hLs : 0 < Ls) (hDs : 0 < Ds) :
    1 / (1 + qs ^ 2 * Ls ^ 2) + (1 - 1 / (1 + qs ^ 2 * Ls ^ 2)) * exp ((-Ds) * (qs ^ 2 + 1 / Ls ^ 2) * 0) = 1 := by
  norm_num

/-- For ss > 0, the sum 1/4 + 1/(8(1 + 4ss)) − 1/8 equals (1 + 2ss)/(4(1 + 4ss)). Its terms are the contributions to the coefficient of cos qx in the third-order source, each divided by Rf³. -/
theorem third_order_source_coefficient_sum (ss : ℝ) (hss : 0 < ss) :
    1 / 4 + 1 / (8 * (1 + 4 * ss)) - 1 / 8 = (1 + 2 * ss) / (4 * (1 + 4 * ss)) := by
  field_simp
  ring

end RetentionOfAProtonPatternIn
